import Mathlib

/-!
# Cell-theory pressure of a hard-sphere crystal near close packing

Np classical hard spheres of diameter sg form a defect-free Bravais crystal of fixed shape in D dimensions, with nearest-neighbour distance aa (also called b), gap dl = aa − sg and volume per sphere vv = gam·aa^D, where gam is a number fixed by the lattice. The density relative to close packing is xx = yy^D, with yy = sg/aa.

Cell theory approximates the free energy by confining each centre to its Wigner–Seitz cell shrunk by the linear factor 1 − yy. This gives the compressibility factor Z = P·vv/(kT) = 1/(1 − yy), with close-packing asymptote D/(1 − xx).

For disks on a triangular lattice, p and q are the components of two neighbours' relative displacement along and across their bond. Letting all disks move and linearising the neighbours' non-overlap conditions gives a model partition function proportional to Np·vv·dl^(2(Np − 1)).
-/

open Real

namespace CellTheoryPressureOfAHard

/-- In three dimensions, a cell of volume gam·aa³ shrunk by the linear factor 1 − sg/aa has the volume gam·(aa − sg)³. -/
theorem shrunken_cell_volume_three_dim (aa sg gam : ℝ) (haa : 0 < aa) (hsg : 0 < sg) (hgam : 0 < gam) :
    (1 - sg / aa) ^ 3 * gam * aa ^ 3 = gam * (aa - sg) ^ 3 := by
  field_simp

/-- In three dimensions, the cell-theory compressibility factor 1/(1 − yy) equals (1 + yy + yy²)/(1 − yy³), where yy³ is the reduced density. -/
theorem cell_compressibility_factor_geometric_sum_three_dim (yy : ℝ) (hyy : 0 < yy) (hne : 1 - yy ^ 3 ≠ 0) (hne1 : 1 - yy ≠ 0) :
    (1 + yy + yy ^ 2) / (1 - yy ^ 3) = 1 / (1 - yy) := by
  field_simp
  ring

/-- In three dimensions, the close-packing asymptote 3/(1 − yy³) minus the cell-theory compressibility factor equals the sum of (1 − yy)/(1 − yy³) and (1 − yy²)/(1 − yy³). -/
theorem asymptote_minus_cell_value_three_dim (yy : ℝ) (hyy : 0 < yy) (hne : 1 - yy ^ 3 ≠ 0) (hne1 : 1 - yy ≠ 0) :
    3 / (1 - yy ^ 3) - 1 / (1 - yy) = (1 - yy) / (1 - yy ^ 3) + (1 - yy ^ 2) / (1 - yy ^ 3) := by
  field_simp
  ring

/-- For disks at reduced density xx, the close-packing asymptote 2/(1 − xx) exceeds the cell-theory compressibility factor 1/(1 − √xx) by 1/(1 + √xx). -/
theorem asymptote_minus_cell_value_disks (xx : ℝ) (hxx : 0 < xx) (hne : 1 - xx ≠ 0) (hne1 : 1 - √xx ≠ 0) :
    2 / (1 - xx) - 1 / (1 - √xx) = 1 / (1 + √xx) := by
  grind

/-- At fixed nearest-neighbour distance b, the cell-theory compressibility factor Z = b/(b − sg) satisfies sg·∂(ln Z)/∂sg = Z − 1. -/
theorem cell_compressibility_factor_sensitivity_to_diameter (sg b : ℝ) (hsg : 0 < sg) (hb : 0 < b) (hne : b - sg ≠ 0) :
    sg * deriv (fun sg ↦ log (b / (b - sg))) sg = b / (b - sg) - 1 := by
  have hder : HasDerivAt (fun sg ↦ log (b / (b - sg))) _ sg :=
    ((hasDerivAt_const _ b).fun_div ((hasDerivAt_id' _).const_sub b) hne).log (by positivity)
  rw [hder.deriv]
  field_simp
  ring

/-- For two displaced neighbouring disks, the squared distance between the centres minus the squared diameter (aa − dl)², all divided by 2·aa, equals the linear part p + dl minus the quadratic part (dl² − p² − q²)/(2·aa). -/
theorem neighbour_squared_distance_excess_expansion (dl aa p q : ℝ) (hdl : 0 < dl) (haa : 0 < aa) :
    ((aa + p) ^ 2 + q ^ 2 - (aa - dl) ^ 2) / (2 * aa) = p + dl - (dl ^ 2 - p ^ 2 - q ^ 2) / (2 * aa) := by
  field_simp
  ring

/-- With aa = √(vv/gam), take ln(Np·vv) + 2(Np − 1)·ln(aa − sg), the logarithm of the linearised disk model's partition function up to a constant. Its derivative with respect to vv, multiplied by vv/Np, gives the compressibility factor 1/Np + (1 − 1/Np)·aa/(aa − sg). -/
theorem linearised_disk_model_compressibility_factor (vv sg gam Np : ℝ) (hvv : 0 < vv) (hsg : 0 < sg) (hgam : 0 < gam) (hNp : 0 < Np)
    (hne : √(vv / gam) - sg ≠ 0) :
    vv * deriv (fun vv ↦ log (Np * vv) + 2 * (Np - 1) * log (√(vv / gam) - sg)) vv / Np = 1 / Np + (1 - 1 / Np) * √(vv / gam) / (√(vv / gam) - sg) := by
  have hder : HasDerivAt (fun vv ↦ log (Np * vv) + 2 * (Np - 1) * log (√(vv / gam) - sg)) _ vv :=
    (((hasDerivAt_id' _).const_mul Np).log (by positivity)).fun_add ((((((hasDerivAt_id' _).div_const gam).sqrt (by positivity)).sub_const sg).log hne).const_mul (2 * (Np - 1)))
  rw [hder.deriv]
  grind

end CellTheoryPressureOfAHard
